import Mathlib

/-!
# Casimir length of a rectangular bar with diffuse walls

An infinitely long bar has a rectangular cross-section with sides a and b and diagonal q. Its phonons all have speed v, are treated as particles and scatter only at the diffuse walls. The Casimir length Lab is defined by κ = C·v·Lab/3, where κ is the conductivity along the bar averaged over the cross-section and C the heat capacity per volume.

JJ is the integral of (a − x)(b − y)/√(x² + y²) over 0 ≤ x ≤ a, 0 ≤ y ≤ b. K0, Kx, Ky and Kxy are the integrals of 1, x, y and xy, each divided by √(x² + y²), over the same rectangle. The closed forms of all these quantities enter the theorems as hypotheses; arsinh is the inverse hyperbolic sine.
-/

open Real

namespace CasimirLengthOfARectangularBar

/-- The closed forms of the four integrals K0, Kx, Ky and Kxy, taken with the factors ab, −b, −a and 1, add up to the closed form of JJ. -/
theorem pair_integral_closed_form_from_four_integrals (a b q JJ K0 Kx Kxy Ky : ℝ) (ha : 0 < a) (hb : 0 < b) (eq : q = √(a ^ 2 + b ^ 2))
    (eJJ : JJ = a ^ 2 * b / 2 * arsinh (b / a) + a * b ^ 2 / 2 * arsinh (a / b) + (a ^ 3 + b ^ 3 - q ^ 3) / 6)
    (eK0 : K0 = a * arsinh (b / a) + b * arsinh (a / b))
    (eKx : Kx = (b * q + a ^ 2 * arsinh (b / a) - b ^ 2) / 2)
    (eKxy : Kxy = (q ^ 3 - a ^ 3 - b ^ 3) / 3)
    (eKy : Ky = (a * q + b ^ 2 * arsinh (a / b) - a ^ 2) / 2) :
    a * b * K0 - b * Kx - a * Ky + Kxy = JJ := by
  subst eKy eKxy eKx eK0 eJJ eq
  grind

/-- Multiplying the closed form of JJ by 3/(2ab) gives the closed form of the Casimir length Lab in terms of the sides and the diagonal. -/
theorem casimir_length_closed_form_from_pair_integral (a b q JJ Lab : ℝ) (ha : 0 < a) (hb : 0 < b) (eq : q = √(a ^ 2 + b ^ 2))
    (eJJ : JJ = a ^ 2 * b / 2 * arsinh (b / a) + a * b ^ 2 / 2 * arsinh (a / b) + (a ^ 3 + b ^ 3 - q ^ 3) / 6)
    (eLab : Lab = 3 / 4 * (a * arsinh (b / a) + b * arsinh (a / b)) + (a ^ 3 + b ^ 3 - q ^ 3) / (4 * a * b)) :
    3 * JJ / (2 * a * b) = Lab := by
  subst eLab eJJ eq
  field_simp
  ring

end CasimirLengthOfARectangularBar
